import Mathlib

/-!
# Round-trip phase and wedge tuning of a laser frequency comb

A pulse circulates in a linear cavity of mirror spacing Ds containing a glass plate, crossed twice per round trip. The rest is vacuum, the faces do not reflect, and mirrors and gain add no phase. The vacuum speed of light is cs, ws is the angular frequency, wc the carrier angular frequency and lm the carrier's vacuum wavelength. At the carrier the glass has phase index nₚ = 1 + pp and group index n_g = 1 + pp + gg; its wavenumber is taken as k = [nₚ·wc + n_g·(ws − wc)]/cs. For plate thickness ds, the round-trip phase is ψ = 2[(Ds − ds)·ws/cs + ds·k].

In the last theorem the plate is a wedge pair of thickness ds + x·tn, where x is the transverse displacement and tn the tangent of the apex angle; qs is the mode number, ψ/2π at resonance. All variables are positive reals.
-/

open Real

namespace RoundTripPhaseAndWedgeTuning

/-- The round-trip time, the derivative of the round-trip phase ψ with respect to angular frequency, equals 2[Ds + (n_g − 1)·ds]/cs. -/
theorem round_trip_time_with_glass_plate (ws wc cs Ds ds pp gg : ℝ) (hws : 0 < ws) (hwc : 0 < wc) (hcs : 0 < cs) (hDs : 0 < Ds)
    (hds : 0 < ds) (hpp : 0 < pp) (hgg : 0 < gg) :
    deriv (fun ws ↦ 2 * ((Ds - ds) * ws + ds * ((1 + pp) * wc + (1 + pp + gg) * (ws - wc))) / cs) ws = 2 * (Ds + (pp + gg) * ds) / cs := by
  have hder : HasDerivAt (fun ws ↦ 2 * ((Ds - ds) * ws + ds * ((1 + pp) * wc + (1 + pp + gg) * (ws - wc))) / cs) _ ws :=
    ((((hasDerivAt_id' _).const_mul (Ds - ds)).fun_add (((((hasDerivAt_id' _).sub_const wc).const_mul (1 + pp + gg)).const_add ((1 + pp) * wc)).const_mul ds)).const_mul 2).div_const cs
  rw [hder.deriv]
  ring

/-- The carrier-envelope phase slip per round trip before whole turns are removed, Φ = ws·dψ/dws − ψ, equals 2π·2·ds·(n_g − nₚ)/λ_c at every frequency ws. Here λ_c = 2π·cs/wc is the carrier's vacuum wavelength. -/
theorem carrier_envelope_slip_from_index_difference (ws wc cs Ds ds pp gg : ℝ) (hws : 0 < ws) (hwc : 0 < wc) (hcs : 0 < cs) (hDs : 0 < Ds)
    (hds : 0 < ds) (hpp : 0 < pp) (hgg : 0 < gg) :
    ws * deriv (fun ws ↦ 2 * ((Ds - ds) * ws + ds * ((1 + pp) * wc + (1 + pp + gg) * (ws - wc))) / cs) ws - 2 * ((Ds - ds) * ws + ds * ((1 + pp) * wc + (1 + pp + gg) * (ws - wc))) / cs = 2 * π * 2 * ds * gg / (2 * π * cs / wc) := by
  have hder : HasDerivAt (fun ws ↦ 2 * ((Ds - ds) * ws + ds * ((1 + pp) * wc + (1 + pp + gg) * (ws - wc))) / cs) _ ws :=
    ((((hasDerivAt_id' _).const_mul (Ds - ds)).fun_add (((((hasDerivAt_id' _).sub_const wc).const_mul (1 + pp + gg)).const_add ((1 + pp) * wc)).const_mul ds)).const_mul 2).div_const cs
  rw [hder.deriv]
  field_simp
  ring

/-- At fixed mirror spacing and mode number, the line frequency f = (qs + 2d·gg/lm)·f_rep, with d = ds + x·tn and f_rep = cs/(2[Ds + (n_g − 1)·d]), moves with the wedge at the rate df/dx = (f_rep/x_2π)(1 − f/f*). Here x_2π = lm/(2·gg·tn) is the displacement for one turn of slip, and f* = (cs/lm)(n_g − nₚ)/(n_g − 1). -/
theorem comb_line_tuning_rate_at_fixed_mirror_spacing (x cs lm Ds ds tn pp gg qs : ℝ) (hx : 0 < x) (hcs : 0 < cs) (hlm : 0 < lm) (hDs : 0 < Ds)
    (hds : 0 < ds) (htn : 0 < tn) (hpp : 0 < pp) (hgg : 0 < gg) (hqs : 0 < qs) :
    deriv (fun x ↦ (qs + 2 * (ds + x * tn) * gg / lm) * cs / (2 * (Ds + (pp + gg) * (ds + x * tn)))) x = cs / (2 * (Ds + (pp + gg) * (ds + x * tn))) * (2 * gg * tn / lm) * (1 - (qs + 2 * (ds + x * tn) * gg / lm) * cs / (2 * (Ds + (pp + gg) * (ds + x * tn))) / (cs / lm * gg / (pp + gg))) := by
  have hder : HasDerivAt (fun x ↦ (qs + 2 * (ds + x * tn) * gg / lm) * cs / (2 * (Ds + (pp + gg) * (ds + x * tn)))) _ x :=
    ((((((((hasDerivAt_id' _).mul_const tn).const_add ds).const_mul 2).mul_const gg).div_const lm).const_add qs).mul_const cs).fun_div ((((((hasDerivAt_id' _).mul_const tn).const_add ds).const_mul (pp + gg)).const_add Ds).const_mul 2) (by positivity)
  rw [hder.deriv]
  field_simp

end RoundTripPhaseAndWedgeTuning
